import Mathlib

/-!
# First-order stretch and tilt of a relaxed SiGe layer on Si

A stress-free SiGe layer lies on a Si substrate with a miscut surface. Relative to the Si lattice, the layer's lattice is stretched isotropically and rotated in the plane of [110] and [001]. The symbol x is the excess of the layer's lattice parameter over that of Si, as a fraction of the latter. The symbol q is the tilt angle of the layer's [001] axis from that of Si, in radians and positive towards [110]. Both are taken as positive. The dimensionless factor s scales stretch and tilt together: the stretch factor is 1 + s·x and the rotation angle is s·q, so s = 0 is the undistorted Si lattice and s = 1 the layer. The theorems concern the vector that this distortion makes of a unit vector along [001] of Si.
-/

open Real

namespace FirstOrderStretchAndTiltOf

/-- The component along [001] of Si of the stretched and rotated unit vector has the derivative x with respect to s at s = 0, which is the fractional excess of the lattice parameter. -/
theorem deriv_axial_component_eq_misfit (x q : ℝ) (hx : 0 < x) (hq : 0 < q) :
    deriv (fun s ↦ (1 + s * x) * cos (s * q)) 0 = x := by
  have hder : HasDerivAt (fun s ↦ (1 + s * x) * cos (s * q)) _ 0 :=
    (((hasDerivAt_id' _).mul_const x).const_add 1).fun_mul ((hasDerivAt_id' _).mul_const q).cos
  rw [hder.deriv]
  norm_num

/-- The component along [110] of Si of the stretched and rotated unit vector has the derivative q with respect to s at s = 0, which is the tilt angle. -/
theorem deriv_transverse_component_eq_tilt (x q : ℝ) (hx : 0 < x) (hq : 0 < q) :
    deriv (fun s ↦ (1 + s * x) * sin (s * q)) 0 = q := by
  have hder : HasDerivAt (fun s ↦ (1 + s * x) * sin (s * q)) _ 0 :=
    (((hasDerivAt_id' _).mul_const x).const_add 1).fun_mul ((hasDerivAt_id' _).mul_const q).sin
  rw [hder.deriv]
  norm_num

end FirstOrderStretchAndTiltOf
